import Mathlib

/-!
# Preferential sputtering of a binary alloy: steady surface and relaxation depth

An ion beam of constant flux J (ions per area and time) erodes an alloy AB with atomic fraction x of A in the bulk. It keeps a surface layer of constant thickness w uniform in composition; y is the atomic fraction of A there. The layer exchanges atoms with the bulk only by advancing into it. Layer and bulk both hold n atoms per volume, and no ions are retained. The partial sputtering yields are YA·y for A and YB·(1 − y) for B, with constant elemental yields YA and YB and r = YA/YB.

The abbreviation D stands for x + r(1 − x). The steady value of y is cs = x/D, vs is the steady erosion speed, and tau is the time constant with which y relaxes to cs. The relaxation depth is vs·tau. The fraction of A in the sputtered flux is f.
-/

open Real

namespace PreferentialSputteringOfABinaryAlloy

/-- The relaxation depth, the steady erosion speed times the relaxation time, equals w·r/D². -/
theorem relaxation_depth_eq_steady_speed_mul_time (x r w J n YB D tau vs : ℝ) (hx : 0 < x) (hr : 0 < r) (hw : 0 < w) (hJ : 0 < J)
    (hn : 0 < n) (hYB : 0 < YB) (hne : J * YB * D ≠ 0) (hne1 : n * D ≠ 0) (hne2 : D ^ 2 ≠ 0)
    (eD : D = x + r * (1 - x)) (etau : tau = n * w / (J * YB * D))
    (evs : vs = J * YB * r / (n * D)) :
    vs * tau = w * r / D ^ 2 := by
  subst evs etau eD
  field_simp

/-- The bulk fraction of A exceeds the steady surface fraction by (r − 1)·x·(1 − x)/D. This is the initial deviation of a fresh surface with the bulk composition. -/
theorem bulk_sub_steady_surface_fraction (x r D cs : ℝ) (hx : 0 < x) (hr : 0 < r) (hne : D ≠ 0) (eD : D = x + r * (1 - x))
    (ecs : cs = x / D) :
    x - cs = (r - 1) * x * (1 - x) / D := by
  subst ecs eD
  field_simp
  ring

/-- At the bulk fraction x = √r/(1 + √r), the ratio r/D² of relaxation depth to layer thickness is 1. -/
theorem relaxation_depth_ratio_eq_one_at_crossover (r : ℝ) (hr : 0 < r) (hne : (√r / (1 + √r) + r * (1 - √r / (1 + √r))) ^ 2 ≠ 0) :
    r / (√r / (1 + √r) + r * (1 - √r / (1 + √r))) ^ 2 = 1 := by
  grind

/-- The fraction of A in the sputtered flux differs from the bulk fraction by D·(y − cs)/(1 + (r − 1)·y), where y − cs is the deviation of the surface from its steady composition. -/
theorem sputtered_flux_fraction_sub_bulk (x y r D cs f : ℝ) (hx : 0 < x) (hy : 0 < y) (hr : 0 < r) (hne : D ≠ 0)
    (hne1 : 1 + (r - 1) * y ≠ 0) (eD : D = x + r * (1 - x)) (ecs : cs = x / D)
    (ef : f = r * y / (1 + (r - 1) * y)) :
    f - x = D * (y - cs) / (1 + (r - 1) * y) := by
  subst ef ecs eD
  grind

/-- The bulk fraction of A minus its fraction in the sputtered flux, taken as a function of the surface fraction y, has the derivative −D²/r at the steady composition. -/
theorem deriv_bulk_sub_flux_fraction_at_steady_surface (x r D cs : ℝ) (hx : 0 < x) (hr : 0 < r) (hne : D ≠ 0) (hne1 : 1 + (r - 1) * cs ≠ 0)
    (eD : D = x + r * (1 - x)) (ecs : cs = x / D) :
    deriv (fun y ↦ x - r * y / (1 + (r - 1) * y)) cs = (-D ^ 2) / r := by
  subst ecs eD
  have hder : HasDerivAt (fun y ↦ x - r * y / (1 + (r - 1) * y)) _ (x / (x + r * (1 - x))) :=
    (((hasDerivAt_id' _).const_mul r).fun_div (((hasDerivAt_id' _).const_mul (r - 1)).const_add 1) (by positivity)).const_sub x
  rw [hder.deriv]
  grind

end PreferentialSputteringOfABinaryAlloy
